import Mathlib

/-!
# Quality factor near a symmetry-protected bound state in the continuum

A lossless, mirror-symmetric second-order grating couples two counter-propagating guided waves to each other and to vertical radiation. At Bloch wavenumber k = 0 one standing wave is dark: it does not radiate. In a coupled-mode model with linear dispersion and couplings independent of k, the quality factor of the dark band at small k ≠ 0 is, to leading order, ω_d/(v²k²) times the coefficient (gg² + y²)/y. Here ω_d is the dark band-edge angular frequency and v the modal group speed.

The symbol gg is the magnitude of the real coupling between the two waves, taken as nonzero. The symbol y is their radiative amplitude rate: a single travelling wave, with the other amplitude zero, radiates its energy at the rate 2y. Both are angular frequencies.
-/

open Real

namespace QualityFactorNearASymmetryProtected

/-- The quality-factor coefficient (gg² + y²)/y equals (4Δ² + Γ²)/(4Γ). Here Δ = 2gg is the separation of the real band-edge frequencies, and Γ = 4y is the energy decay rate of the bright edge. -/
theorem quality_factor_coefficient_in_band_edge_quantities (gg y : ℝ) (hgg : 0 < gg) (hy : 0 < y) :
    (gg ^ 2 + y ^ 2) / y = (4 * (2 * gg) ^ 2 + (4 * y) ^ 2) / (4 * (4 * y)) := by
  ring

/-- The quality-factor coefficient (gg² + y²)/y is the sum of two terms: twice the coupling magnitude, 2gg, and the term (y − gg)²/y, which contains the squared difference between the radiative amplitude rate and the coupling magnitude. -/
theorem quality_factor_coefficient_eq_twice_coupling_add_square_term (gg y : ℝ) (hgg : 0 < gg) (hy : 0 < y) :
    (gg ^ 2 + y ^ 2) / y = 2 * gg + (y - gg) ^ 2 / y := by
  field_simp
  ring

end QualityFactorNearASymmetryProtected
